import Mathlib

/-!
# Hyperspherical harmonics of H₃: algebra of the eigenvalues and the hyperradial barrier

Three hydrogen atoms with zero total angular momentum have hyperradius ρ, hyperangles θ, φ and reduced mass μ. The diagonal correction is omitted. Eigenfunctions of the grand angular operator Λ², with eigenvalue K, are written (sin θ)^a g(sin²θ) exp(imφ), where a = |m|; m is half-integer with the geometric phase and integer without. The power series coefficients of g, indexed by j, obey

c_(j+1) = c_j [j(j + a + 1) − q]/[(j + 1)(j + a + 1)],

with q = [K − 4a(a + 2)]/16. Boundedness requires q = n(n + a + 1), where n is the degree of the polynomial g. With K = λ(λ + 4), the hyperradial barrier is (K + 15/4)ħ²/(2μρ²). In the barrier theorem, the variable a stands for λ instead of |m|. The theorems are algebraic identities in real variables, stated for a > 0.
-/

open Real

namespace HypersphericalHarmonicsOfHAlgebraOf

/-- For q = n(n + a + 1), the numerator j(j + a + 1) − q of the recurrence for the series coefficients equals (j − n)(j + n + a + 1). -/
theorem recurrence_numerator_factorizes (a n j : ℝ) (ha : 0 < a) :
    j * (j + a + 1) - n * (n + a + 1) = (j - n) * (j + n + a + 1) := by
  ring

/-- The expression 4a(a + 2) + 16n(n + a + 1) for the eigenvalue K of Λ² equals λ(λ + 4) with λ = 2a + 4n. -/
theorem angular_eigenvalue_factorizes (a n : ℝ) (ha : 0 < a) :
    4 * a * (a + 2) + 16 * n * (n + a + 1) = (2 * a + 4 * n) * (2 * a + 4 * n + 4) := by
  ring

/-- The coefficient λ(λ + 4) + 15/4 of ħ²/(2μρ²) in the hyperradial barrier equals (λ + 3/2)(λ + 5/2). Here the variable a stands for λ. -/
theorem hyperradial_barrier_coefficient_factorizes (a : ℝ) (ha : 0 < a) :
    a * (a + 4) + 15 / 4 = (a + 3 / 2) * (a + 5 / 2) := by
  ring

end HypersphericalHarmonicsOfHAlgebraOf
